import Mathlib

/-!
# Growth rate of ripples on a growing surface with an uphill current

A surface grows under a uniform flux without desorption, and its height deviates from flat growth by h(x,t). For small slopes, the surface current is modelled as j = ν ∂h/∂x + K ∂³h/∂x³, with constants ν > 0 and K > 0. The first term is the uphill current due to a step-edge barrier, and the second is smoothing driven by curvature. Volume conservation gives ∂h/∂t = −ν ∂²h/∂x² − K ∂⁴h/∂x⁴. The amplitude of a ripple cos(qx) then varies as exp(ωt), with growth rate ω(q) = νq² − Kq⁴. The theorems take this expression as their starting point. In them, q is the ripple's wavenumber (2π divided by its wavelength), nn is the uphill current coefficient ν, and kk is the smoothing coefficient K.
-/

open Real

namespace GrowthRateOfRipplesOnA

/-- For positive q, ν and K, the growth rate νq² − Kq⁴ equals ωₘ[1 − (q²/qₘ² − 1)²], where ωₘ = ν²/(4K) and qₘ² = ν/(2K). -/
theorem growth_rate_completed_square (q nn kk : ℝ) (hq : 0 < q) (hnn : 0 < nn) (hkk : 0 < kk) :
    nn * q ^ 2 - kk * q ^ 4 = nn ^ 2 / (4 * kk) * (1 - (q ^ 2 / (nn / (2 * kk)) - 1) ^ 2) := by
  field_simp
  ring

/-- For positive ν and K, the derivative of the growth rate νq² − Kq⁴ with respect to the wavenumber q vanishes at qₘ = √(ν/(2K)). -/
theorem growth_rate_stationary_at_qm (nn kk : ℝ) (hnn : 0 < nn) (hkk : 0 < kk) :
    deriv (fun q ↦ nn * q ^ 2 - kk * q ^ 4) (√(nn / (2 * kk))) = 0 := by
  have hder : HasDerivAt (fun q ↦ nn * q ^ 2 - kk * q ^ 4) _ (√(nn / (2 * kk))) :=
    (((hasDerivAt_id' _).fun_pow 2).const_mul nn).fun_sub (((hasDerivAt_id' _).fun_pow 4).const_mul kk)
  rw [hder.deriv]
  grind

end GrowthRateOfRipplesOnA
